import Mathlib

/-!
# Electromigration drift in a cobalt line: temperature sensitivity, cap share and grain geometry

A field E drives atoms of a capped, lined cobalt line along parallel paths: lattice (L), grain boundaries and interfaces. Without a stress gradient, the drift velocity is Z_eff·D_eff/λ, with effective charge number Z, diffusivity D and λ = k_BT/(eE). A layer of thickness δ has transport coefficient P = δ(ZD − Z_L·D_L). One activation energy Q is assumed for Z_L·D_L and every P; qx = Q/k_B, and Tx is the temperature.

The reference line has width w₀, height 2w₀ and no longitudinal grain boundaries. Its cap has coefficient P_top; bottom and sidewalls are assumed to share P_lin. Its velocity is vsym = pL + pT/2 + 5pS/2, where pL = Z_L·D_L/λ, pT = P_top/(λw₀), pS = P_lin/(λw₀). The cap's share is fsym = pT/(2·vsym).

For width ww and square columnar grains of size dd, yg and ys are the grain-boundary and sidewall coefficients P.
-/

open Real

namespace ElectromigrationDriftInACobaltLine

/-- The temperature factor exp(−qx/Tx)/Tx of the drift velocity has logarithmic derivative (qx/Tx − 1)/Tx with respect to the temperature Tx. -/
theorem temperature_sensitivity_of_drift_velocity (Tx qx : ℝ) (hTx : 0 < Tx) (hqx : 0 < qx) :
    deriv (fun Tx ↦ log (exp ((-qx) / Tx) / Tx)) Tx = (qx / Tx - 1) / Tx := by
  have hder : HasDerivAt (fun Tx ↦ log (exp ((-qx) / Tx) / Tx)) _ Tx :=
    (((hasDerivAt_const _ (-qx)).fun_div (hasDerivAt_id' _) (by positivity)).exp.fun_div (hasDerivAt_id' _) (by positivity)).log (by positivity)
  rw [hder.deriv]
  field_simp
  ring

/-- The derivative of the cap's share in the reference line with respect to the lattice parameter pL, at fixed pT and pS, is −fsym/vsym. -/
theorem cap_share_deriv_lattice_parameter (pL pT pS vsym fsym : ℝ) (hpL : 0 < pL) (hpT : 0 < pT) (hpS : 0 < pS)
    (evsym : vsym = pL + pT / 2 + 5 * pS / 2) (efsym : fsym = pT / (2 * vsym)) :
    deriv (fun pL ↦ pT / (2 * (pL + pT / 2 + 5 * pS / 2))) pL = (-fsym) / vsym := by
  subst efsym evsym
  have hder : HasDerivAt (fun pL ↦ pT / (2 * (pL + pT / 2 + 5 * pS / 2))) _ pL :=
    (hasDerivAt_const _ pT).fun_div ((((hasDerivAt_id' _).add_const (pT / 2)).add_const (5 * pS / 2)).const_mul 2) (by positivity)
  rw [hder.deriv]
  field_simp
  ring

/-- The derivative of the cap's share in the reference line with respect to the cap parameter pT, at fixed pL and pS, is (1 − fsym)/(2·vsym). -/
theorem cap_share_deriv_cap_parameter (pL pT pS vsym fsym : ℝ) (hpL : 0 < pL) (hpT : 0 < pT) (hpS : 0 < pS)
    (evsym : vsym = pL + pT / 2 + 5 * pS / 2) (efsym : fsym = pT / (2 * vsym)) :
    deriv (fun pT ↦ pT / (2 * (pL + pT / 2 + 5 * pS / 2))) pT = (1 - fsym) / (2 * vsym) := by
  subst efsym evsym
  have hder : HasDerivAt (fun pT ↦ pT / (2 * (pL + pT / 2 + 5 * pS / 2))) _ pT :=
    (hasDerivAt_id' _).fun_div (((((hasDerivAt_id' _).div_const 2).const_add pL).add_const (5 * pS / 2)).const_mul 2) (by positivity)
  rw [hder.deriv]
  field_simp

/-- The derivative of the cap's share in the reference line with respect to the liner parameter pS, at fixed pL and pT, is −5·fsym/(2·vsym). -/
theorem cap_share_deriv_liner_parameter (pL pT pS vsym fsym : ℝ) (hpL : 0 < pL) (hpT : 0 < pT) (hpS : 0 < pS)
    (evsym : vsym = pL + pT / 2 + 5 * pS / 2) (efsym : fsym = pT / (2 * vsym)) :
    deriv (fun pS ↦ pT / (2 * (pL + pT / 2 + 5 * pS / 2))) pS = (-5) * fsym / (2 * vsym) := by
  subst efsym evsym
  have hder : HasDerivAt (fun pS ↦ pT / (2 * (pL + pT / 2 + 5 * pS / 2))) _ pS :=
    (hasDerivAt_const _ pT).fun_div (((((hasDerivAt_id' _).const_mul 5).div_const 2).const_add (pL + pT / 2)).const_mul 2) (by positivity)
  rw [hder.deriv]
  field_simp
  ring

/-- The sum of the grain-boundary and sidewall terms of Z_eff·D_eff is unchanged if the geometric factor 1 − dd/ww of the grain-boundary term is replaced by 1 and the sidewall coefficient ys by ys − yg/2. -/
theorem grain_geometric_factor_absorbed_in_sidewall_coefficient (ww dd yg ys : ℝ) (hww : 0 < ww) (hdd : 0 < dd) (hyg : 0 < yg) (hys : 0 < ys) :
    yg * (1 / dd - 1 / ww) + 2 * ys / ww = yg / dd + 2 * (ys - yg / 2) / ww := by
  ring

end ElectromigrationDriftInACobaltLine
